import Mathlib

/-!
# Scaling exponents and free energy at a magnetic quantum critical point

An itinerant magnet near a continuous zero-temperature transition is described by a real order-parameter field φ with Nc components in d space dimensions, where z ≥ 2 is the dynamical exponent and 2 < d < z + 2. In its action, the quadratic part is ½(r + q² + |ω|/q^(z−2))|φ|², summed over wavevectors q and Matsubara frequencies ω, and the quartic part is (u/4)(φ·φ)², integrated over space and imaginary time. Rescaling divides lengths by b and imaginary time by b^z, with the q² term held fixed; the thermal scale is b = T^(−1/z) at temperature T.

The coupling enters the free energy through lam = (Nc + 2)u. The mean square of one field component in the massless Gaussian theory is G0 + GT, with zero-point part G0 (with frequency cutoff) and thermal part GT. In the one-loop approximation, the critical value of r is −lam·G0.
-/

open Real

namespace ScalingExponentsAndFreeEnergyAt

/-- The power of b that multiplies u under rescaling, d + z from the integration measure minus 2(d + z − 2) from the four fields, equals 4 − d − z. -/
theorem quartic_coupling_scaling_exponent (d z : ℝ) (hd : 0 < d) (hz : 0 < z) :
    d + z - 2 * (d + z - 2) = 4 - d - z := by
  ring

/-- The temperature exponent 2/z of q² at the thermal scale and the exponent (d + z − 4)/z of the rescaled coupling u at that scale add up to (d + z − 2)/z. -/
theorem sum_of_mass_and_coupling_temperature_exponents (d z : ℝ) (hd : 0 < d) (hz : 0 < z) :
    2 / z + (d + z - 4) / z = (d + z - 2) / z := by
  ring

/-- With r at its critical value, the r term and the quartic term of the first-order free energy density add up to (Nc·lam/4)(GT² − G0²). The cross terms in G0·GT cancel. -/
theorem first_order_free_energy_cross_terms_cancel (lam Nc G0 GT : ℝ) (hlam : 0 < lam) (hNc : 0 < Nc) (hG0 : 0 < G0) (hGT : 0 < GT) :
    Nc / 2 * ((-lam) * G0) * (G0 + GT) + Nc * lam / 4 * (G0 + GT) ^ 2 = Nc * lam / 4 * (GT ^ 2 - G0 ^ 2) := by
  ring

end ScalingExponentsAndFreeEnergyAt
